import Mathlib

/-!
# Self-heating and negative output conductance of a multi-finger GaN transistor

A transistor with identical parallel fingers, treated as equal heat sources, is in steady state and saturation. Its current depends on drain voltage only through the mean temperature rise ΔT: I = I₀(1 − aΔT), with ΔT = R_th·I·V, where a and R_th are independent of temperature and bias. The output conductance is g = dI/dV at fixed I₀.

All variables are positive reals. aa is a, the fractional current loss per kelvin; ii is the total isothermal current I₀; vv is the drain–source voltage V. In the theorems containing aa, rr is the thermal resistance R_th. The theorems containing xx compare a changed cell (primed) with a reference cell: xx is the reference value of x = a·R_th·I₀·V, while rr, ss and ww are the dimensionless factors r, s and v multiplying R_th, I₀ and V, respectively.
-/

open Real

namespace SelfHeatingAndNegativeOutputConductance

/-- The current I = I₀/(1 + x), with x = a·R_th·I₀·V, satisfies the self-heating equation I = I₀(1 − a·R_th·V·I). -/
theorem current_solves_self_heating_equation (aa rr ii vv : ℝ) (haa : 0 < aa) (hrr : 0 < rr) (hii : 0 < ii) (hvv : 0 < vv) :
    ii * (1 - aa * rr * vv * ii / (1 + aa * rr * ii * vv)) = ii / (1 + aa * rr * ii * vv) := by
  field_simp
  ring

/-- The derivative of the current I = I₀/(1 + a·R_th·I₀·V) with respect to the drain voltage V is −a·R_th·I². -/
theorem output_conductance_eq_neg_a_rth_current_sq (aa rr ii vv : ℝ) (haa : 0 < aa) (hrr : 0 < rr) (hii : 0 < ii) (hvv : 0 < vv) :
    deriv (fun vv ↦ ii / (1 + aa * rr * ii * vv)) vv = (-aa) * rr * (ii / (1 + aa * rr * ii * vv)) ^ 2 := by
  have hder : HasDerivAt (fun vv ↦ ii / (1 + aa * rr * ii * vv)) _ vv :=
    (hasDerivAt_const _ ii).fun_div (((hasDerivAt_id' _).const_mul (aa * rr * ii)).const_add 1) (by positivity)
  rw [hder.deriv]
  field_simp
  ring

/-- For the current I = I₀/(1 + x), with x = a·R_th·I₀·V, the dissipated power V·I equals P∞·x/(1 + x), where P∞ = 1/(a·R_th). -/
theorem dissipated_power_in_terms_of_heating_parameter (aa rr ii vv : ℝ) (haa : 0 < aa) (hrr : 0 < rr) (hii : 0 < ii) (hvv : 0 < vv) :
    vv * ii / (1 + aa * rr * ii * vv) = 1 / (aa * rr) * (aa * rr * ii * vv) / (1 + aa * rr * ii * vv) := by
  field_simp

/-- When R_th, I₀ and V are multiplied by r, s and v, the ratio of the new current s·I₀/(1 + r·s·v·x) to the reference current I₀/(1 + x) is s(1 + x)/(1 + r·s·v·x). -/
theorem current_ratio_under_scaling (rr ii xx ss ww : ℝ) (hrr : 0 < rr) (hii : 0 < ii) (hxx : 0 < xx) (hss : 0 < ss)
    (hww : 0 < ww) :
    ss * ii / (1 + rr * ss * ww * xx) / (ii / (1 + xx)) = ss * (1 + xx) / (1 + rr * ss * ww * xx) := by
  field_simp

/-- When only R_th is multiplied by r, the conductance ratio g′/g = r·((1 + x)/(1 + r·x))² satisfies g′/g − 1 = (r − 1)(1 − r·x²)/(1 + r·x)². -/
theorem relative_conductance_change_under_thermal_resistance_scaling (rr xx : ℝ) (hrr : 0 < rr) (hxx : 0 < xx) :
    rr * ((1 + xx) / (1 + rr * xx)) ^ 2 - 1 = (rr - 1) * (1 - rr * xx ^ 2) / (1 + rr * xx) ^ 2 := by
  field_simp
  ring

/-- When I₀ doubles and R_th is multiplied by r at fixed voltage, as on doubling the number of fingers, the conductance ratio g′/g = r·(2(1 + x)/(1 + 2r·x))² equals 2·[1 + (2r − 1)(1 − 2r·x²)/(1 + 2r·x)²]. -/
theorem conductance_ratio_for_doubled_finger_count (rr xx : ℝ) (hrr : 0 < rr) (hxx : 0 < xx) :
    rr * (2 * (1 + xx) / (1 + 2 * rr * xx)) ^ 2 = 2 * (1 + (2 * rr - 1) * (1 - 2 * rr * xx ^ 2) / (1 + 2 * rr * xx) ^ 2) := by
  field_simp
  ring

end SelfHeatingAndNegativeOutputConductance
